import Mathlib

/-!
# Donor occupation and the half-power point in compensated n-type GaN

A uniform, neutral n-type GaN layer in thermal equilibrium contains oxygen donors and fewer carbon acceptors. Each donor is ionized or holds one electron in a single level, each acceptor has captured one electron, and holes are negligible. The band electrons are nondegenerate.

ts is the thermal energy kT, gs the degeneracy of the neutral donor divided by that of the ionized donor, and eb the donor ionization energy. ef is the Fermi energy measured from the conduction band edge, so the donor level lies at −eb.

na is the acceptor concentration and dn the donor concentration minus na. The electron concentration n obeys n(n + na)/(dn − n) = K, where K depends on temperature. The local power d ln n/d ln K is 1/(1 + n/(n + na) + n/(dn − n)).
-/

open Real

namespace DonorOccupationAndTheHalfPower

/-- The thermal energy times the derivative of the logarithm of a donor's grand-canonical sum with respect to the Fermi energy equals the neutral fraction of the donors. The sum is taken relative to the ionized donor. -/
theorem neutral_donor_fraction_from_log_partition_sum (ts gs eb ef : ℝ) (hts : 0 < ts) (hgs : 0 < gs) (heb : 0 < eb) :
    ts * deriv (fun ef ↦ log (1 + gs * exp ((ef + eb) / ts))) ef = gs * exp ((ef + eb) / ts) / (1 + gs * exp ((ef + eb) / ts)) := by
  have hder : HasDerivAt (fun ef ↦ log (1 + gs * exp ((ef + eb) / ts))) _ ef :=
    (((((hasDerivAt_id' _).add_const eb).div_const ts).exp.const_mul gs).const_add 1).log (by positivity)
  rw [hder.deriv]
  field_simp

/-- The expression for the local power equals 1/2 when n + na, the concentration of ionized donors, is the geometric mean of the acceptor and donor concentrations. -/
theorem local_power_eq_half_at_geometric_mean (na dn : ℝ) (hna : 0 < na) (hdn : 0 < dn)
    (hne : 1 + (√(na * (na + dn)) - na) / (√(na * (na + dn)) - na + na) + (√(na * (na + dn)) - na) / (dn - (√(na * (na + dn)) - na)) ≠ 0)
    (hne1 : √(na * (na + dn)) - na + na ≠ 0) (hne2 : dn - (√(na * (na + dn)) - na) ≠ 0) :
    1 / (1 + (√(na * (na + dn)) - na) / (√(na * (na + dn)) - na + na) + (√(na * (na + dn)) - na) / (dn - (√(na * (na + dn)) - na))) = 1 / 2 := by
  grind

end DonorOccupationAndTheHalfPower
